import Mathlib

/-!
# Displaced harmonic oscillators: energy gap, mean surface, gap variance and dielectric shell energy

Two electronic states have harmonic surfaces V0 = w²x²/2 and V1 = E00 + w²(x − d)²/2. Here x is the mass-weighted nuclear coordinate, w the common angular frequency, d the displacement and E00 the zero-phonon energy. With hb = ħ, Ssym = w·d²/(2·hb) is the Huang-Rhys factor, and dV = E00 + Ssym·hb·w − w²·d·x is the linear expression for the gap. The nuclei start in thermal equilibrium on V0, with mean occupation nn and variance of x taken as vq = (2·nn + 1)·hb/(2·w). The quantities w, d, hb, E00 and nn are positive.

For a quantum dot modelled as a linear dielectric sphere, the relaxation energy Ssym·hb·w is a difference of field energies with density D²/(2ε₀ε), where ε₀ε is the permittivity. Gauss's law gives the electric displacement D = y/(4πs²), where y is the net charge inside radius s > 0.
-/

open Real

namespace DisplacedHarmonicOscillatorsEnergyGapMean

/-- The gap V1 − V0 between the two surfaces is linear in the coordinate and equals E00 + Ssym·hb·w − w²·d·x. -/
theorem energy_gap_linear_in_coordinate (x w d hb E00 V0 V1 Ssym dV : ℝ) (hw : 0 < w) (hd : 0 < d) (hhb : 0 < hb)
    (hE00 : 0 < E00) (eV0 : V0 = w ^ 2 * x ^ 2 / 2)
    (eV1 : V1 = E00 + w ^ 2 * (x - d) ^ 2 / 2) (eSsym : Ssym = w * d ^ 2 / (2 * hb))
    (edV : dV = E00 + Ssym * hb * w - w ^ 2 * d * x) :
    V1 - V0 = dV := by
  subst edV eSsym eV1 eV0
  field_simp
  ring

/-- The mean surface (V0 + V1)/2 is a parabola of the same frequency w, centred at d/2, with minimum value E00/2 + Ssym·hb·w/4. -/
theorem mean_surface_is_parabola_at_half_displacement (x w d hb E00 Ssym V0 V1 : ℝ) (hw : 0 < w) (hd : 0 < d) (hhb : 0 < hb) (hE00 : 0 < E00)
    (eSsym : Ssym = w * d ^ 2 / (2 * hb)) (eV0 : V0 = w ^ 2 * x ^ 2 / 2)
    (eV1 : V1 = E00 + w ^ 2 * (x - d) ^ 2 / 2) :
    (V0 + V1) / 2 = w ^ 2 * (x - d / 2) ^ 2 / 2 + E00 / 2 + Ssym * hb * w / 4 := by
  subst eV1 eV0 eSsym
  field_simp
  ring

/-- The thermal variance of the gap, written as its squared slope w⁴d² times the coordinate variance vq, equals Ssym·(2·nn + 1)·(hb·w)². -/
theorem gap_variance_in_terms_of_huang_rhys_factor (w d hb nn Ssym vq : ℝ) (hw : 0 < w) (hd : 0 < d) (hhb : 0 < hb) (hnn : 0 < nn)
    (eSsym : Ssym = w * d ^ 2 / (2 * hb)) (evq : vq = (2 * nn + 1) * hb / (2 * w)) :
    w ^ 4 * d ^ 2 * vq = Ssym * (2 * nn + 1) * (hb * w) ^ 2 := by
  subst evq eSsym
  field_simp

/-- For the electric displacement D = y/(4πs²), the product of D²/2 and the shell area 4πs², which is ε₀ε times the field energy per unit radius, equals y²/(8πs²). -/
theorem half_squared_electric_displacement_times_shell_area (y s : ℝ) (hs : 0 < s) :
    (y / (4 * π * s ^ 2)) ^ 2 * 4 * π * s ^ 2 / 2 = y ^ 2 / (8 * π * s ^ 2) := by
  field_simp
  ring

end DisplacedHarmonicOscillatorsEnergyGapMean
